import Mathlib

/-!
# Energy scale of C₂F₆ conversion in a plasma: high-temperature term and logarithmic slope

A plasma in a tube destroys C₂F₆ mixed with water vapour by electron impact. The energy scale β, per molecule of feed, is the energy cost of an electron-ion pair times the ratio of the ionization to the dissociation rate coefficient. Each rate coefficient is a constant prefactor times exp(−E/T_e), with T_e the electron temperature as an energy. The energies E are u1 for ionization, u2 for dissociation and u3 for a lumped inelastic loss. The prefactors of ionization and of the lumped loss, divided by that of dissociation, are a and g. A pair carries the energy bs·T_e to the wall, and s = 1/T_e.

For diffusion to the wall, w = u1/T_e obeys w − ln w = ln G, where G is proportional to the square of gas density times diffusion length. At low T_e, the leading form of β is proportional to exp(q1·w), with q1 = (u2 − u3)/u1.
-/

open Real

namespace EnergyScaleOfCFConversion

/-- The derivative of β/T_e with respect to s = 1/T_e, taken at s = 0, is a(u1 − bs(u1 − u2)) + g·u3. This is the constant term of β in its expansion at high electron temperature. -/
theorem high_temperature_constant_term_of_energy_scale (a g bs u1 u2 u3 : ℝ) (ha : 0 < a) (hg : 0 < g) (hbs : 0 < bs) (hu1 : 0 < u1)
    (hu2 : 0 < u2) (hu3 : 0 < u3) :
    deriv (fun s ↦ a * (bs + u1 * s) * exp ((-(u1 - u2)) * s) + g * u3 * s * exp ((u2 - u3) * s)) 0 = a * (u1 - bs * (u1 - u2)) + g * u3 := by
  have hder : HasDerivAt (fun s ↦ a * (bs + u1 * s) * exp ((-(u1 - u2)) * s) + g * u3 * s * exp ((u2 - u3) * s)) _ 0 :=
    (((((hasDerivAt_id' _).const_mul u1).const_add bs).const_mul a).fun_mul ((hasDerivAt_id' _).const_mul (-(u1 - u2))).exp).fun_add (((hasDerivAt_id' _).const_mul (g * u3)).fun_mul ((hasDerivAt_id' _).const_mul (u2 - u3)).exp)
  rw [hder.deriv]
  simp
  ring

/-- The logarithmic slope of the leading low-temperature form of β with respect to G, taken as the ratio of the w-derivatives of q1·w and w − ln w, is q1·w/(w − 1). -/
theorem log_slope_of_low_temperature_energy_scale (w q1 : ℝ) (hw : 0 < w) (hq1 : 0 < q1) (hne : deriv (fun w ↦ w - log w) w ≠ 0)
    (hne1 : w - 1 ≠ 0) :
    deriv (fun w ↦ q1 * w) w / deriv (fun w ↦ w - log w) w = q1 * w / (w - 1) := by
  have hder1 : HasDerivAt (fun w ↦ q1 * w) _ w :=
    (hasDerivAt_id' _).const_mul q1
  have hder2 : HasDerivAt (fun w ↦ w - log w) _ w :=
    (hasDerivAt_id' _).fun_sub ((hasDerivAt_id' _).log (by positivity))
  rw [hder1.deriv, hder2.deriv]
  field_simp

end EnergyScaleOfCFConversion
